import Mathlib

/-!
# Fluorescence anisotropy decay of a symmetric-top rotor with in-plane dipoles

Independent, isotropically oriented rigid fluorophores absorb a weak, instantaneous polarised pulse and have one orientation-independent excited-state lifetime. They undergo rotational diffusion with coefficient D∥ about their symmetry axis (spinning) and D⊥ about the perpendicular axes (tumbling). The absorption and emission dipoles are fixed in the molecule, both perpendicular to the symmetry axis, with an angle φ between them. The fluorescence anisotropy at time t after the pulse is then

r = (exp(−x) + 3·cc·exp(−q·x))/10,

which the theorems take as given. Here x = 6D⊥t is the dimensionless time, cc = cos 2φ, and q = (1 + 2κ)/3, with κ = D∥/D⊥, is the decay rate of the second exponential divided by that of the first. Isotropic diffusion corresponds to q = 1, and the absence of spinning to κ = 0.
-/

open Real

namespace FluorescenceAnisotropyDecayOfASymmetric

/-- For q > 0, the derivative of the anisotropy r with respect to the dimensionless time x is −(1 + 3·cc·q)/10 at x = 0. -/
theorem initial_slope_of_anisotropy (q cc : ℝ) (hq : 0 < q) :
    deriv (fun x ↦ (exp (-x) + 3 * cc * exp ((-q) * x)) / 10) 0 = (-(1 + 3 * cc * q)) / 10 := by
  have hder : HasDerivAt (fun x ↦ (exp (-x) + 3 * cc * exp ((-q) * x)) / 10) _ 0 :=
    ((hasDerivAt_id' _).fun_neg.exp.fun_add (((hasDerivAt_id' _).const_mul (-q)).exp.const_mul (3 * cc))).div_const 10
  rw [hder.deriv]
  simp
  ring

/-- Setting κ = 0 in the decay law gives 10r = exp(−x) + 3·cc·exp(−x/3) for x > 0. -/
theorem anisotropy_without_spinning (x cc : ℝ) (hx : 0 < x) :
    10 * ((exp (-x) + 3 * cc * exp ((-((1 + 2 * 0) / 3)) * x)) / 10) = exp (-x) + 3 * cc * exp ((-x) / 3) := by
  ring

/-- At fixed x > 0 and fixed cc, ten times the derivative of the anisotropy r with respect to the rate ratio q equals −3·cc·x·exp(−x) at the isotropic value q = 1. -/
theorem anisotropy_derivative_in_rate_ratio_at_isotropic_diffusion (x cc : ℝ) (hx : 0 < x) :
    10 * deriv (fun q ↦ (exp (-x) + 3 * cc * exp ((-q) * x)) / 10) 1 = (-3) * cc * x * exp (-x) := by
  have hder : HasDerivAt (fun q ↦ (exp (-x) + 3 * cc * exp ((-q) * x)) / 10) _ 1 :=
    ((((hasDerivAt_id' _).fun_neg.mul_const x).exp.const_mul (3 * cc)).const_add (exp (-x))).div_const 10
  rw [hder.deriv]
  ring

end FluorescenceAnisotropyDecayOfASymmetric
